import Mathlib

/-!
# Capture of dissolved metal in a cooling silicon wafer

Metal dissolved in a silicon wafer is captured by spherical oxide precipitates during cooling. Around a precipitate of radius Rr, diffusion is steady with coefficient Dd. The dissolved concentration is Cs far away and equals the solubility Cq at the surface; rho is the distance from the centre.

The inverse thermal energy b = 1/(ka·T), with Boltzmann constant ka and temperature T, rises linearly with time t at the rate aa. The temperature at t = 0 is Tt.

For the second theorem, the solubility is A·exp(−E·b) and the rate coefficient of capture is k₀·exp(−E·b), with the same energy E in both. There x = E·b, w = k₀/(aa·E), and concentrations are in units of A, so the solubility is exp(−x).
-/

open Real

namespace CaptureOfDissolvedMetalInA

/-- For the concentration profile Cs − (Cs − Cq)·Rr/rho, the diffusive inflow through the precipitate's surface is 4π·Rr·Dd·(Cs − Cq). -/
theorem diffusive_inflow_to_spherical_precipitate (Cs Cq Rr Dd : ℝ) (hCs : 0 < Cs) (hCq : 0 < Cq) (hRr : 0 < Rr) (hDd : 0 < Dd) :
    4 * π * Rr ^ 2 * Dd * deriv (fun rho ↦ Cs - (Cs - Cq) * Rr / rho) Rr = 4 * π * Rr * Dd * (Cs - Cq) := by
  have hder : HasDerivAt (fun rho ↦ Cs - (Cs - Cq) * Rr / rho) _ Rr :=
    ((hasDerivAt_const _ ((Cs - Cq) * Rr)).fun_div (hasDerivAt_id' _) (by positivity)).const_sub Cs
  rw [hder.deriv]
  field_simp
  ring

/-- A dissolved concentration that exceeds the solubility exp(−x) by the constant amount 1/w satisfies the capture rate equation, written with x as the variable. -/
theorem constant_excess_solves_capture_equation (x w : ℝ) (hx : 0 < x) (hw : 0 < w) :
    deriv (fun x ↦ (1 + w * exp (-x)) / w) x = (-w) * exp (-x) * ((1 + w * exp (-x)) / w - exp (-x)) := by
  have hder : HasDerivAt (fun x ↦ (1 + w * exp (-x)) / w) _ x :=
    (((hasDerivAt_id' _).fun_neg.exp.const_mul w).const_add 1).div_const w
  rw [hder.deriv]
  field_simp
  ring

/-- For the temperature course Tt/(1 + aa·ka·Tt·t), the time derivative of the temperature is −aa·ka times the square of the current temperature. -/
theorem cooling_rate_proportional_to_temperature_squared (aa ka t Tt : ℝ) (haa : 0 < aa) (hka : 0 < ka) (ht : 0 < t) (hTt : 0 < Tt) :
    deriv (fun t ↦ Tt / (1 + aa * ka * Tt * t)) t = (-aa) * ka * (Tt / (1 + aa * ka * Tt * t)) ^ 2 := by
  have hder : HasDerivAt (fun t ↦ Tt / (1 + aa * ka * Tt * t)) _ t :=
    (hasDerivAt_const _ Tt).fun_div (((hasDerivAt_id' _).const_mul (aa * ka * Tt)).const_add 1) (by positivity)
  rw [hder.deriv]
  field_simp
  ring

end CaptureOfDissolvedMetalInA
